import Mathlib

/-!
# Green's functions of a periodic slab facing grounded metal electrodes

A charged slab, periodic in x and y, has either vacuum below and a grounded electrode at height z1, or grounded electrodes at ±z1. For in-plane wave number g > 0, the Green's function of Poisson's equation solves (∂²/∂z² − g²)G = −4πδ(z−z′). Let zl be the lesser and zg the greater of the heights z and z′. The following expressions are taken as given.

One electrode: G = (2π/g)[exp(−g(zg−zl)) − exp(−g(2·z1−zl−zg))].

Two electrodes: G = (4π/g)·sinh(g(z1+zl))·sinh(g(z1−zg))/sinh(2g·z1).

A sheet with surface charge density σ[1 + et·(cos(gx) + cos(gy))], of mean σ and corrugation amplitude et, lies at distance dd from a single electrode. Its electrostatic energy per area, in units of σ²/ε₀, is dd/2 + et²·(1−exp(−2g·dd))/(4g).
-/

open Real

namespace GreenSFunctionsOfAPeriodic

/-- The Green's function for one electrode is zero on the electrode surface, zg = z1. -/
theorem one_electrode_green_vanishes_at_electrode (g z1 zl : ℝ) (hg : 0 < g) (hz1 : 0 < z1) :
    2 * π / g * (exp ((-g) * (z1 - zl)) - exp ((-g) * (2 * z1 - zl - z1))) = 0 := by
  ring

/-- The Green's function for two electrodes is zero on the surface of the upper electrode, zg = z1. -/
theorem two_electrode_green_vanishes_at_upper_electrode (g z1 zl : ℝ) (hg : 0 < g) (hz1 : 0 < z1) :
    4 * π / g * sinh (g * (z1 + zl)) * sinh (g * (z1 - z1)) / sinh (2 * g * z1) = 0 := by
  norm_num

/-- The Green's function for two electrodes is zero on the surface of the lower electrode, zl = −z1. -/
theorem two_electrode_green_vanishes_at_lower_electrode (g z1 zg : ℝ) (hg : 0 < g) (hz1 : 0 < z1) :
    4 * π / g * sinh (g * (z1 + (-z1))) * sinh (g * (z1 - zg)) / sinh (2 * g * z1) = 0 := by
  norm_num

/-- For one electrode, the derivative of the Green's function with respect to zg at zg = z1, divided by 4π, equals −exp(−g(z1−zl)). This is the weight with which a Fourier component of the charge at height zl enters the surface charge induced on the electrode. -/
theorem one_electrode_green_slope_at_electrode (g z1 zl : ℝ) (hg : 0 < g) (hz1 : 0 < z1) :
    deriv (fun zg ↦ 2 * π / g * (exp ((-g) * (zg - zl)) - exp ((-g) * (2 * z1 - zl - zg)))) z1 / (4 * π) = -exp ((-g) * (z1 - zl)) := by
  have hder : HasDerivAt (fun zg ↦ 2 * π / g * (exp ((-g) * (zg - zl)) - exp ((-g) * (2 * z1 - zl - zg)))) _ z1 :=
    ((((hasDerivAt_id' _).sub_const zl).const_mul (-g)).exp.fun_sub (((hasDerivAt_id' _).const_sub (2 * z1 - zl)).const_mul (-g)).exp).const_mul (2 * π / g)
  rw [hder.deriv]
  field_simp
  ring

/-- The derivative of the sheet's energy per area with respect to its distance dd from the electrode, which is the attractive force per area, equals (1 + et²·exp(−2g·dd))/2 in units of σ²/ε₀. -/
theorem corrugated_sheet_energy_derivative_in_distance (g dd et : ℝ) (hg : 0 < g) (hdd : 0 < dd) (het : 0 < et) :
    deriv (fun dd ↦ dd / 2 + et ^ 2 * (1 - exp ((-2) * g * dd)) / (4 * g)) dd = (1 + et ^ 2 * exp ((-2) * g * dd)) / 2 := by
  have hder : HasDerivAt (fun dd ↦ dd / 2 + et ^ 2 * (1 - exp ((-2) * g * dd)) / (4 * g)) _ dd :=
    ((hasDerivAt_id' _).div_const 2).fun_add (((((hasDerivAt_id' _).const_mul ((-2) * g)).exp.const_sub 1).const_mul (et ^ 2)).div_const (4 * g))
  rw [hder.deriv]
  field_simp
  ring

end GreenSFunctionsOfAPeriodic
